import Mathlib

/-!
# Jellium under a single-cycle field pulse: periodic box and film

Jellium is a uniform electron gas on a neutralising background, with density ns, electron mass ms and charge −es. Here ep is the vacuum permittivity and wp the plasma frequency, wp² = ns·es²/(ep·ms). A uniform electric pulse Es·sin(om·t), of amplitude Es and angular frequency om, acts for times 0 ≤ t ≤ 2π/om. The expressions below are taken as given during the pulse.

In a periodic box the pulse is the total macroscopic field, with vector potential At = −(Es/om)(1 − cos(om·t)). The energy gained per volume is ns·es²·At²/(2·ms), the charge current density −ns·es²·At/ms, and the polarisation change (ep·wp²·Es/om²)(om·t − sin(om·t)).

For a film the pulse is the applied field, normal to the faces, with wp ≠ om. The faces carry charges per area ±sg, with sg = ep·Es·wp²/(wp² − om²)·(sin(om·t) − (om/wp)·sin(wp·t)), which add the interior field −sg/ep.
-/

open Real

namespace JelliumUnderASingleCycleField

/-- In the periodic box, the time derivative of the energy gained per volume equals the charge current density −ns·es²·At/ms times the field Es·sin(om·t). -/
theorem box_energy_rate_eq_current_times_field (t ns ms es Es om At : ℝ) (ht : 0 < t) (hns : 0 < ns) (hms : 0 < ms) (hes : 0 < es)
    (hEs : 0 < Es) (hom : 0 < om) (eAt : At = (-(Es / om)) * (1 - cos (om * t))) :
    deriv (fun t ↦ ns * es ^ 2 * ((-(Es / om)) * (1 - cos (om * t))) ^ 2 / (2 * ms)) t = (-ns) * es ^ 2 * At / ms * Es * sin (om * t) := by
  subst eAt
  have hder : HasDerivAt (fun t ↦ ns * es ^ 2 * ((-(Es / om)) * (1 - cos (om * t))) ^ 2 / (2 * ms)) _ t :=
    ((((((hasDerivAt_id' _).const_mul om).cos.const_sub 1).const_mul (-(Es / om))).fun_pow 2).const_mul (ns * es ^ 2)).div_const (2 * ms)
  rw [hder.deriv]
  grind

/-- In the periodic box, the time derivative of the polarisation is (ep·wp²·Es/om)(1 − cos(om·t)), the charge current density written with the plasma frequency. -/
theorem box_polarisation_rate_eq_current (t Es ep om wp : ℝ) (ht : 0 < t) (hEs : 0 < Es) (hep : 0 < ep) (hom : 0 < om)
    (hwp : 0 < wp) :
    deriv (fun t ↦ ep * wp ^ 2 * Es / om ^ 2 * (om * t - sin (om * t))) t = ep * wp ^ 2 * Es / om * (1 - cos (om * t)) := by
  have hder : HasDerivAt (fun t ↦ ep * wp ^ 2 * Es / om ^ 2 * (om * t - sin (om * t))) _ t :=
    (((hasDerivAt_id' _).const_mul om).fun_sub ((hasDerivAt_id' _).const_mul om).sin).const_mul (ep * wp ^ 2 * Es / om ^ 2)
  rw [hder.deriv]
  field_simp

/-- The expression for the film's surface charge vanishes at t = 0. -/
theorem film_surface_charge_initially_zero (Es ep om wp : ℝ) (hEs : 0 < Es) (hep : 0 < ep) (hom : 0 < om) (hwp : 0 < wp)
    (hne : wp ^ 2 - om ^ 2 ≠ 0) :
    ep * Es * wp ^ 2 / (wp ^ 2 - om ^ 2) * (sin (om * 0) - om / wp * sin (wp * 0)) = 0 := by
  norm_num

/-- The time derivative of the film's surface charge vanishes at t = 0. -/
theorem film_surface_charge_rate_initially_zero (Es ep om wp : ℝ) (hEs : 0 < Es) (hep : 0 < ep) (hom : 0 < om) (hwp : 0 < wp)
    (hne : wp ^ 2 - om ^ 2 ≠ 0) :
    deriv (fun t ↦ ep * Es * wp ^ 2 / (wp ^ 2 - om ^ 2) * (sin (om * t) - om / wp * sin (wp * t))) 0 = 0 := by
  have hder : HasDerivAt (fun t ↦ ep * Es * wp ^ 2 / (wp ^ 2 - om ^ 2) * (sin (om * t) - om / wp * sin (wp * t))) _ 0 :=
    (((hasDerivAt_id' _).const_mul om).sin.fun_sub (((hasDerivAt_id' _).const_mul wp).sin.const_mul (om / wp))).const_mul (ep * Es * wp ^ 2 / (wp ^ 2 - om ^ 2))
  rw [hder.deriv]
  field_simp
  ring

/-- The field inside the film, the applied field minus sg/ep, equals Es·(om·wp·sin(wp·t) − om²·sin(om·t))/(wp² − om²). -/
theorem film_interior_field_closed_form (t Es ep om wp sg : ℝ) (ht : 0 < t) (hEs : 0 < Es) (hep : 0 < ep) (hom : 0 < om)
    (hwp : 0 < wp) (hne : wp ^ 2 - om ^ 2 ≠ 0)
    (esg : sg = ep * Es * wp ^ 2 / (wp ^ 2 - om ^ 2) * (sin (om * t) - om / wp * sin (wp * t))) :
    Es * sin (om * t) - sg / ep = Es * (om * wp * sin (wp * t) - om ^ 2 * sin (om * t)) / (wp ^ 2 - om ^ 2) := by
  subst esg
  field_simp
  ring

/-- The time derivative of the surface charge, which is the charge current density inside the film, equals ep·Es·om·wp²/(wp² − om²) times cos(om·t) − cos(wp·t). -/
theorem film_surface_charge_rate_closed_form (t Es ep om wp : ℝ) (ht : 0 < t) (hEs : 0 < Es) (hep : 0 < ep) (hom : 0 < om)
    (hwp : 0 < wp) (hne : wp ^ 2 - om ^ 2 ≠ 0) :
    deriv (fun t ↦ ep * Es * wp ^ 2 / (wp ^ 2 - om ^ 2) * (sin (om * t) - om / wp * sin (wp * t))) t = ep * Es * om * wp ^ 2 / (wp ^ 2 - om ^ 2) * (cos (om * t) - cos (wp * t)) := by
  have hder : HasDerivAt (fun t ↦ ep * Es * wp ^ 2 / (wp ^ 2 - om ^ 2) * (sin (om * t) - om / wp * sin (wp * t))) _ t :=
    (((hasDerivAt_id' _).const_mul om).sin.fun_sub (((hasDerivAt_id' _).const_mul wp).sin.const_mul (om / wp))).const_mul (ep * Es * wp ^ 2 / (wp ^ 2 - om ^ 2))
  rw [hder.deriv]
  field_simp

/-- The coefficients om·wp/(wp² − om²) of sin(wp·t) and om²/(wp² − om²) of −sin(om·t) in the film's interior field, taken in units of Es, add up to om/(wp − om). -/
theorem film_interior_field_coefficient_sum (om wp : ℝ) (hom : 0 < om) (hwp : 0 < wp) (hne : wp ^ 2 - om ^ 2 ≠ 0)
    (hne1 : wp - om ≠ 0) :
    (om * wp + om ^ 2) / (wp ^ 2 - om ^ 2) = om / (wp - om) := by
  field_simp
  ring

end JelliumUnderASingleCycleField
